import Mathlib

/-!
# Strip width and resolution of a binary pixel sensor

Tracks cross a pixel sensor with binary readout at normal incidence, spread uniformly along one axis. The pixel pitch is a. A track within a strip of width w centred on a border between two pixels fires both; any other track fires one, and 0 < w < a. The sensor assigns the pixel centre to one hit and the shared border to two, so its error variances are (a − w)²/12 and w²/12.

A telescope predicts each crossing point with an error of mean zero and rms t, independent of where the track crosses the pixel. A residual is the predicted minus the assigned position. The rms residuals are y for one-pixel clusters and z for two-pixel clusters. The strip width computed from them is sfun = a/2 − 6(y² − z²)/a.
-/

open Real

namespace StripWidthAndResolutionOfA

/-- The sensor's error variance over all tracks, (w³ + (a − w)³)/(12a), equals (a² − 3aw + 3w²)/12. -/
theorem sensor_variance_eq_quadratic_in_strip_width (a w : ℝ) (ha : 0 < a) (hw : 0 < w) :
    (w ^ 3 + (a - w) ^ 3) / (12 * a) = (a ^ 2 - 3 * a * w + 3 * w ^ 2) / 12 := by
  field_simp
  ring

/-- At strip width zero, the formula for the sensor's error variance over all tracks gives a²/12. -/
theorem sensor_variance_at_zero_strip_width (a : ℝ) (ha : 0 < a) :
    (0 ^ 3 + (a - 0) ^ 3) / (12 * a) = a ^ 2 / 12 := by
  field_simp
  ring

/-- At fixed pitch, the derivative of the sensor's error variance over all tracks with respect to the strip width w is (2w − a)/4. -/
theorem deriv_sensor_variance_wrt_strip_width (a w : ℝ) (ha : 0 < a) (hw : 0 < w) :
    deriv (fun w ↦ (w ^ 3 + (a - w) ^ 3) / (12 * a)) w = (2 * w - a) / 4 := by
  have hder : HasDerivAt (fun w ↦ (w ^ 3 + (a - w) ^ 3) / (12 * a)) _ w :=
    (((hasDerivAt_id' _).fun_pow 3).fun_add (((hasDerivAt_id' _).const_sub a).fun_pow 3)).div_const (12 * a)
  rw [hder.deriv]
  field_simp
  ring

/-- When the strip is half a pitch wide, the sensor's error variance over all tracks is a²/48. -/
theorem sensor_variance_at_half_pitch (a : ℝ) (ha : 0 < a) :
    ((a / 2) ^ 3 + (a - a / 2) ^ 3) / (12 * a) = a ^ 2 / 48 := by
  field_simp
  ring

/-- The mean square residuals of two-pixel and one-pixel clusters, weighted by the track fractions w/a and 1 − w/a, add up to the sensor's error variance over all tracks plus t². -/
theorem pooled_mean_square_residual_eq_sensor_add_telescope (a w t : ℝ) (ha : 0 < a) (hw : 0 < w) (ht : 0 < t) :
    w / a * (w ^ 2 / 12 + t ^ 2) + (1 - w / a) * ((a - w) ^ 2 / 12 + t ^ 2) = (w ^ 3 + (a - w) ^ 3) / (12 * a) + t ^ 2 := by
  field_simp
  ring

/-- Half the pitch, minus 6/a times the difference between the one-pixel and two-pixel mean square residuals, equals the strip width w. -/
theorem strip_width_from_mean_square_residuals (a w t : ℝ) (ha : 0 < a) (hw : 0 < w) (ht : 0 < t) :
    a / 2 - 6 * ((a - w) ^ 2 / 12 + t ^ 2 - (w ^ 2 / 12 + t ^ 2)) / a = w := by
  field_simp
  ring

/-- With a and z held fixed, the derivative of the computed strip width with respect to the one-pixel rms residual y is −12y/a. -/
theorem deriv_strip_width_wrt_one_pixel_residual (a y z : ℝ) (ha : 0 < a) (hy : 0 < y) (hz : 0 < z) :
    deriv (fun y ↦ a / 2 - 6 * (y ^ 2 - z ^ 2) / a) y = (-12) * y / a := by
  have hder : HasDerivAt (fun y ↦ a / 2 - 6 * (y ^ 2 - z ^ 2) / a) _ y :=
    (((((hasDerivAt_id' _).fun_pow 2).sub_const (z ^ 2)).const_mul 6).div_const a).const_sub (a / 2)
  rw [hder.deriv]
  ring

/-- With a and y held fixed, the derivative of the computed strip width with respect to the two-pixel rms residual z is 12z/a. -/
theorem deriv_strip_width_wrt_two_pixel_residual (a y z : ℝ) (ha : 0 < a) (hy : 0 < y) (hz : 0 < z) :
    deriv (fun z ↦ a / 2 - 6 * (y ^ 2 - z ^ 2) / a) z = 12 * z / a := by
  have hder : HasDerivAt (fun z ↦ a / 2 - 6 * (y ^ 2 - z ^ 2) / a) _ z :=
    (((((hasDerivAt_id' _).fun_pow 2).const_sub (y ^ 2)).const_mul 6).div_const a).const_sub (a / 2)
  rw [hder.deriv]
  ring

/-- Let the telescope's error variance be computed as z² − sfun²/12, where sfun itself depends on y and z. Half its derivative with respect to the one-pixel rms residual y, at fixed a and z, is (sfun/a)·y. -/
theorem half_deriv_telescope_variance_wrt_one_pixel_residual (a y z sfun : ℝ) (ha : 0 < a) (hy : 0 < y) (hz : 0 < z)
    (esfun : sfun = a / 2 - 6 * (y ^ 2 - z ^ 2) / a) :
    deriv (fun y ↦ z ^ 2 - (a / 2 - 6 * (y ^ 2 - z ^ 2) / a) ^ 2 / 12) y / 2 = sfun / a * y := by
  subst esfun
  have hder : HasDerivAt (fun y ↦ z ^ 2 - (a / 2 - 6 * (y ^ 2 - z ^ 2) / a) ^ 2 / 12) _ y :=
    ((((((((hasDerivAt_id' _).fun_pow 2).sub_const (z ^ 2)).const_mul 6).div_const a).const_sub (a / 2)).fun_pow 2).div_const 12).const_sub (z ^ 2)
  rw [hder.deriv]
  ring

end StripWidthAndResolutionOfA
